import Mathlib

/-!
# Canonical d-band scaling: potential function, band energies and widths

In the KKR atomic-sphere approximation, without spin–orbit coupling or hybridisation, the d-band energies of one spin satisfy P(y) = s, where s is an eigenvalue of the structure matrix. The potential function of the energy y is taken as P(y) = (y−Cs)/(Dv+g(y−Cs)), with band centre Cs, width parameter Dv and distortion parameter g. In terms of the dimensionless radial logarithmic derivative D at the sphere, P = 10(D+3)/(D−2). The Wigner–Seitz band edges, D = 0 and |D| → ∞, have P = −15 and P = 10. At the bcc point H the eigenvalues are taken as −3·xs (e_g doublet) and 2·xs (t₂g triplet), where xs is a dimensionless lattice sum. The theorems are algebra and calculus steps. They assume nonzero denominators, and that g, Dv, Cs, s and xs are positive wherever they occur.
-/

open Real

namespace CanonicalDBandScalingPotentialFunction

/-- At the band centre Cs, the derivative of the potential function with respect to energy is 1/Dv. -/
theorem potential_function_slope_at_band_centre (g Dv Cs : ℝ) (hg : 0 < g) (hDv : 0 < Dv) (hCs : 0 < Cs) (hne : Dv + g * (Cs - Cs) ≠ 0) :
    deriv (fun y ↦ (y - Cs) / (Dv + g * (y - Cs))) Cs = 1 / Dv := by
  have hder : HasDerivAt (fun y ↦ (y - Cs) / (Dv + g * (y - Cs))) _ Cs :=
    ((hasDerivAt_id' _).sub_const Cs).fun_div ((((hasDerivAt_id' _).sub_const Cs).const_mul g).const_add Dv) (by positivity)
  rw [hder.deriv]
  field_simp
  ring

/-- For a positive eigenvalue s, the potential function takes the value s at the energy Cs + Dv·s/(1 − g·s). -/
theorem band_energy_solves_kkr_condition_for_positive_eigenvalue (g s Dv Cs : ℝ) (hg : 0 < g) (hs : 0 < s) (hDv : 0 < Dv) (hCs : 0 < Cs)
    (hne : Dv + g * (Cs + Dv * s / (1 - g * s) - Cs) ≠ 0) (hne1 : 1 - g * s ≠ 0) :
    (Cs + Dv * s / (1 - g * s) - Cs) / (Dv + g * (Cs + Dv * s / (1 - g * s) - Cs)) = s := by
  grind

/-- At positive s, the band energy measured from the centre, Dv·s/(1 − g·s), has derivative Dv/(1 − g·s)² with respect to s. -/
theorem band_energy_derivative_at_positive_eigenvalue (g s Dv : ℝ) (hg : 0 < g) (hs : 0 < s) (hDv : 0 < Dv) (hne : 1 - g * s ≠ 0)
    (hne1 : (1 - g * s) ^ 2 ≠ 0) :
    deriv (fun s ↦ Dv * s / (1 - g * s)) s = Dv / (1 - g * s) ^ 2 := by
  have hder : HasDerivAt (fun s ↦ Dv * s / (1 - g * s)) _ s :=
    ((hasDerivAt_id' _).const_mul Dv).fun_div (((hasDerivAt_id' _).const_mul g).const_sub 1) hne
  rw [hder.deriv]
  ring

/-- The energy Dv·s/(1 − g·s) at the Wigner–Seitz top, s = 10, minus its value at the bottom, s = −15, equals 25·Dv/((1 + 15g)(1 − 10g)). -/
theorem wigner_seitz_band_width (g Dv : ℝ) (hg : 0 < g) (hDv : 0 < Dv) (hne : 1 - g * 10 ≠ 0) (hne1 : 1 - g * (-15) ≠ 0)
    (hne2 : (1 + 15 * g) * (1 - 10 * g) ≠ 0) :
    Dv * 10 / (1 - g * 10) - Dv * (-15) / (1 - g * (-15)) = 25 * Dv / ((1 + 15 * g) * (1 - 10 * g)) := by
  grind

/-- The energy Dv·s/(1 − g·s) at the t₂g eigenvalue 2·xs, minus its value at the e_g eigenvalue −3·xs, equals 5·xs·Dv/((1 + 3g·xs)(1 − 2g·xs)). -/
theorem t2g_eg_level_separation (g Dv xs : ℝ) (hg : 0 < g) (hDv : 0 < Dv) (hxs : 0 < xs) (hne : 1 - g * (2 * xs) ≠ 0)
    (hne1 : 1 - g * ((-3) * xs) ≠ 0) (hne2 : (1 + 3 * g * xs) * (1 - 2 * g * xs) ≠ 0) :
    Dv * (2 * xs) / (1 - g * (2 * xs)) - Dv * ((-3) * xs) / (1 - g * ((-3) * xs)) = 5 * xs * Dv / ((1 + 3 * g * xs) * (1 - 2 * g * xs)) := by
  grind

/-- With the lattice sum set to 5, the expression for the t₂g–e_g separation equals the Wigner–Seitz width 25·Dv/((1 + 15g)(1 − 10g)). -/
theorem level_separation_at_lattice_sum_five_eq_wigner_seitz_width (g Dv : ℝ) (hg : 0 < g) (hDv : 0 < Dv) (hne : (1 + 3 * g * 5) * (1 - 2 * g * 5) ≠ 0)
    (hne1 : (1 + 15 * g) * (1 - 10 * g) ≠ 0) :
    5 * 5 * Dv / ((1 + 3 * g * 5) * (1 - 2 * g * 5)) = 25 * Dv / ((1 + 15 * g) * (1 - 10 * g)) := by
  ring

/-- For positive s other than 10, the logarithmic derivative D = (2s + 30)/(s − 10) gives the potential function 10(D + 3)/(D − 2) the value s. -/
theorem log_derivative_for_positive_potential_function_value (s : ℝ) (hs : 0 < s) (hne : (2 * s + 30) / (s - 10) - 2 ≠ 0) (hne1 : s - 10 ≠ 0) :
    10 * ((2 * s + 30) / (s - 10) + 3) / ((2 * s + 30) / (s - 10) - 2) = s := by
  field_simp
  ring

/-- The mean of the e_g level Cs − 3·xs·Dv/(1 + 3g·xs) and the t₂g level Cs + 2·xs·Dv/(1 − 2g·xs), weighted 2 : 3, minus (6/5)·g·xs times their separation, equals the band centre Cs. -/
theorem band_centre_from_weighted_mean_of_levels (g Dv xs Cs : ℝ) (hg : 0 < g) (hDv : 0 < Dv) (hxs : 0 < xs) (hCs : 0 < Cs)
    (hne : 1 - 2 * g * xs ≠ 0) (hne1 : (1 + 3 * g * xs) * (1 - 2 * g * xs) ≠ 0) :
    (2 * (Cs - 3 * xs * Dv / (1 + 3 * g * xs)) + 3 * (Cs + 2 * xs * Dv / (1 - 2 * g * xs))) / 5 - 6 / 5 * g * xs * 5 * xs * Dv / ((1 + 3 * g * xs) * (1 - 2 * g * xs)) = Cs := by
  grind

end CanonicalDBandScalingPotentialFunction
